import Mathlib

/-!
# Reflectance of a lossless film on a thick incoherent wafer

Light falls normally on a lossless film (real index m, one-way phase β) on a thick wafer (real index n, optical depth τ) in vacuum. Round trips in the wafer add in intensity; absorption affects propagation but not the interface coefficients. One bare face reflects p = ((n−1)/(n+1))², and x = p·e^(−2τ). With y the reflectance of the coated front face, the total reflectance is taken to be R = y + (1−y)²x/(1−yx). The bare wafer's reflectance R₀ is the case y = p. The film acts through w = (m²−1)(m²−n²)sin²β/(4nm²), with 1/(1−R) = 1/(1−R₀) + w taken as given. In two theorems y has another meaning, stated in their comments: R₀ in the film signal, and the round-trip internal transmittance e^(−2τ) in the slope of R₀.
-/

open Real

namespace ReflectanceOfALosslessFilmOn

/-- The fraction of light not reflected is 1 − R = (1−y)(1−x)/(1−yx), where y is the front-face reflectance and x the back-face reflectance attenuated by one round trip. -/
theorem one_minus_reflectance_factorizes (x y : ℝ) (hx : 0 < x) (hy : 0 < y) (hne : 1 - y * x ≠ 0) :
    1 - (y + (1 - y) ^ 2 * x / (1 - y * x)) = (1 - y) * (1 - x) / (1 - y * x) := by
  field_simp
  ring

/-- The ratio R/(1−R) is the sum of a front part y/(1−y) and a back part x/(1−x). -/
theorem reflectance_ratio_eq_front_part_add_back_part (x y : ℝ) (hx : 0 < x) (hy : 0 < y) (hne : 1 - (y + (1 - y) ^ 2 * x / (1 - y * x)) ≠ 0)
    (hne1 : 1 - y * x ≠ 0) (hne2 : 1 - y ≠ 0) (hne3 : 1 - x ≠ 0) :
    (y + (1 - y) ^ 2 * x / (1 - y * x)) / (1 - (y + (1 - y) ^ 2 * x / (1 - y * x))) = y / (1 - y) + x / (1 - x) := by
  grind

/-- Here y is the bare-wafer reflectance R₀. For w > 0 and R given by 1/(1−R) = 1/(1−y) + w, the film signal R − R₀ equals (1−y)²w/(1 + (1−y)w). -/
theorem film_signal_closed_form (w y : ℝ) (hw : 0 < w) (hy : 0 < y) (hne : 1 / (1 - y) + w ≠ 0) (hne1 : 1 - y ≠ 0)
    (hne2 : 1 + (1 - y) * w ≠ 0) :
    1 - 1 / (1 / (1 - y) + w) - y = (1 - y) ^ 2 * w / (1 + (1 - y) * w) := by
  field_simp
  ring

/-- Here y is the round-trip internal transmittance e^(−2τ). The derivative of the bare-wafer reflectance with respect to y, at the opaque limit y = 0, is p(1−p)². -/
theorem bare_wafer_reflectance_slope_at_opaque_limit (p : ℝ) (hp : 0 < p) (hne : 1 - p ^ 2 * 0 ≠ 0) :
    deriv (fun y ↦ p + p * (1 - p) ^ 2 * y / (1 - p ^ 2 * y)) 0 = p * (1 - p) ^ 2 := by
  have hder : HasDerivAt (fun y ↦ p + p * (1 - p) ^ 2 * y / (1 - p ^ 2 * y)) _ 0 :=
    (((hasDerivAt_id' _).const_mul (p * (1 - p) ^ 2)).fun_div (((hasDerivAt_id' _).const_mul (p ^ 2)).const_sub 1) (by positivity)).const_add p
  rw [hder.deriv]
  ring

/-- With p = ((n−1)/(n+1))², the reflectance 2p/(1+p) of a transparent bare wafer equals (n−1)²/(n²+1). -/
theorem transparent_bare_wafer_reflectance_in_terms_of_index (n : ℝ) (hn : 0 < n) (hne : 1 + ((n - 1) / (n + 1)) ^ 2 ≠ 0) :
    2 * ((n - 1) / (n + 1)) ^ 2 / (1 + ((n - 1) / (n + 1)) ^ 2) = (n - 1) ^ 2 / (n ^ 2 + 1) := by
  field_simp
  ring

/-- The coefficient of sin²β in the film parameter w equals m²/(4n) times 1 − (n²+1)/m² + n²/m⁴, where m is the film index and n the wafer index. -/
theorem film_parameter_coefficient_expanded_in_film_index (n m : ℝ) (hn : 0 < n) (hm : 0 < m) :
    (m ^ 2 - 1) * (m ^ 2 - n ^ 2) / (4 * n * m ^ 2) = m ^ 2 / (4 * n) * (1 - (n ^ 2 + 1) / m ^ 2 + n ^ 2 / m ^ 4) := by
  field_simp
  ring

/-- For a transparent wafer (x = p), the derivative of the total reflectance with respect to the front-face reflectance y, at the bare-face value y = p, is 1/(1+p)². -/
theorem transparent_wafer_sensitivity_to_front_reflectance (p : ℝ) (hp : 0 < p) (hne : 1 - p * p ≠ 0) :
    deriv (fun y ↦ y + (1 - y) ^ 2 * p / (1 - y * p)) p = 1 / (1 + p) ^ 2 := by
  have hder : HasDerivAt (fun y ↦ y + (1 - y) ^ 2 * p / (1 - y * p)) _ p :=
    (hasDerivAt_id' _).fun_add (((((hasDerivAt_id' _).const_sub 1).fun_pow 2).mul_const p).fun_div (((hasDerivAt_id' _).mul_const p).const_sub 1) (by positivity))
  rw [hder.deriv]
  grind

end ReflectanceOfALosslessFilmOn
